import Mathlib

/-!
# Steps toward the trap-limited current–voltage curve of a GaN layer

Electrons drift steadily, without diffusion, through a GaN layer with uniform acceptor traps of density N_t; the field vanishes at the cathode. Trap occupancy is n/(n+n₁), where n is the free density, n₁ = N_c·exp(−E_t/kT), N_c the conduction band's effective density of states and E_t the trap depth.

In the occupancy theorem, u = E_t/kT and x is the Fermi level's depth below the band edge over kT. In the square-law theorem, x is distance from the cathode, L thickness, ep permittivity, m mobility, sh the fixed free share of the charge, Us voltage, and Jsq and Fsq the current density and field magnitudes.

Elsewhere w = N_t/n, dl = n₁/N_t and b = 1+dl. Gauss's law becomes j·dw/dξ = 1/w + 1/(1+dl·w), with j the scaled current density and ξ the distance from the cathode over the thickness.
-/

open Real

namespace StepsTowardTheTrapLimitedCurrent

/-- With n/N_c = exp(−x) and n₁/N_c = exp(−u), the trap occupancy n/(n + n₁) equals the Fermi–Dirac occupancy 1/(1 + exp(x − u)). -/
theorem trap_occupancy_eq_fermi_dirac (x u : ℝ) (hx : 0 < x) (hu : 0 < u) :
    exp (-x) / (exp (-x) + exp (-u)) = 1 / (1 + exp (x - u)) := by
  simp only [Real.exp_add, Real.exp_sub, Real.exp_neg]
  field_simp

/-- For the square-law current density Jsq = (9/8)·sh·ep·m·Us²/L³, the field profile Fsq = √(2·Jsq·x/(sh·ep·m)) satisfies the combined drift and Gauss equation Fsq·dFsq/dx = Jsq/(sh·ep·m) at every x > 0. -/
theorem square_law_field_satisfies_drift_gauss_equation (x L ep m sh Us Jsq Fsq : ℝ) (hx : 0 < x) (hL : 0 < L) (hep : 0 < ep) (hm : 0 < m)
    (hsh : 0 < sh) (hUs : 0 < Us) (eJsq : Jsq = 9 / 8 * sh * ep * m * Us ^ 2 / L ^ 3)
    (eFsq : Fsq = √(2 * Jsq * x / (sh * ep * m))) :
    Fsq * deriv (fun x ↦ √(2 * (9 / 8 * sh * ep * m * Us ^ 2 / L ^ 3) * x / (sh * ep * m))) x = Jsq / (sh * ep * m) := by
  subst eFsq eJsq
  have hder : HasDerivAt (fun x ↦ √(2 * (9 / 8 * sh * ep * m * Us ^ 2 / L ^ 3) * x / (sh * ep * m))) _ x :=
    (((hasDerivAt_id' _).const_mul (2 * (9 / 8 * sh * ep * m * Us ^ 2 / L ^ 3))).div_const (sh * ep * m)).sqrt (by positivity)
  rw [hder.deriv]
  field_simp

/-- The free and trapped electron densities in units of N_t, 1/w and 1/(1 + dl·w), add up to (1 + b·w)/(w·(1 + dl·w)). -/
theorem scaled_total_charge_as_single_fraction (w dl b : ℝ) (hw : 0 < w) (hdl : 0 < dl) (eb : b = 1 + dl) :
    1 / w + 1 / (1 + dl * w) = (1 + b * w) / (w * (1 + dl * w)) := by
  subst eb
  field_simp
  ring

/-- The local free share of the charge, (1 + dl·w)/(1 + b·w), splits into the constant dl/b and the term 1/(b·(1 + b·w)). -/
theorem local_free_share_partial_fractions (w dl b : ℝ) (hw : 0 < w) (hdl : 0 < dl) (eb : b = 1 + dl) :
    (1 + dl * w) / (1 + b * w) = dl / b + 1 / (b * (1 + b * w)) := by
  subst eb
  field_simp
  ring

/-- For w > 0, the function dl·w²/(2b) + (b·w − ln(1 + b·w))/b³ has w-derivative w·(1 + dl·w)/(1 + b·w), the integrand of the integral that gives the reciprocal scaled current density 1/j. -/
theorem antiderivative_of_current_integrand (w dl b : ℝ) (hw : 0 < w) (hdl : 0 < dl) (eb : b = 1 + dl) :
    deriv (fun w ↦ dl * w ^ 2 / (2 * (1 + dl)) + ((1 + dl) * w - log (1 + (1 + dl) * w)) / (1 + dl) ^ 3) w = w * (1 + dl * w) / (1 + b * w) := by
  subst eb
  have hder : HasDerivAt (fun w ↦ dl * w ^ 2 / (2 * (1 + dl)) + ((1 + dl) * w - log (1 + (1 + dl) * w)) / (1 + dl) ^ 3) _ w :=
    ((((hasDerivAt_id' _).fun_pow 2).const_mul dl).div_const (2 * (1 + dl))).fun_add ((((hasDerivAt_id' _).const_mul (1 + dl)).fun_sub ((((hasDerivAt_id' _).const_mul (1 + dl)).const_add 1).log (by positivity))).div_const ((1 + dl) ^ 3))
  rw [hder.deriv]
  field_simp
  ring

/-- For w > 0, the function dl·w³/(3b) + ((b·w)²/2 − b·w + ln(1 + b·w))/b⁴ has w-derivative w²·(1 + dl·w)/(1 + b·w), the integrand of the integral that enters the voltage across the layer. -/
theorem antiderivative_of_voltage_integrand (w dl b : ℝ) (hw : 0 < w) (hdl : 0 < dl) (eb : b = 1 + dl) :
    deriv (fun w ↦ dl * w ^ 3 / (3 * (1 + dl)) + (((1 + dl) * w) ^ 2 / 2 - (1 + dl) * w + log (1 + (1 + dl) * w)) / (1 + dl) ^ 4) w = w ^ 2 * (1 + dl * w) / (1 + b * w) := by
  subst eb
  have hder : HasDerivAt (fun w ↦ dl * w ^ 3 / (3 * (1 + dl)) + (((1 + dl) * w) ^ 2 / 2 - (1 + dl) * w + log (1 + (1 + dl) * w)) / (1 + dl) ^ 4) _ w :=
    ((((hasDerivAt_id' _).fun_pow 3).const_mul dl).div_const (3 * (1 + dl))).fun_add (((((((hasDerivAt_id' _).const_mul (1 + dl)).fun_pow 2).div_const 2).fun_sub ((hasDerivAt_id' _).const_mul (1 + dl))).fun_add ((((hasDerivAt_id' _).const_mul (1 + dl)).const_add 1).log (by positivity))).div_const ((1 + dl) ^ 4))
  rw [hder.deriv]
  field_simp
  ring

/-- For w > 0, the product of w and dl/b + ln(1 + b·w)/(b²·w), the expression for the whole layer's free share at anode value w, has w-derivative (1 + dl·w)/(1 + b·w), the local free share of the charge. -/
theorem antiderivative_of_free_charge_integrand (w dl b : ℝ) (hw : 0 < w) (hdl : 0 < dl) (eb : b = 1 + dl) :
    deriv (fun w ↦ w * (dl / (1 + dl) + log (1 + (1 + dl) * w) / ((1 + dl) ^ 2 * w))) w = (1 + dl * w) / (1 + b * w) := by
  subst eb
  have hder : HasDerivAt (fun w ↦ w * (dl / (1 + dl) + log (1 + (1 + dl) * w) / ((1 + dl) ^ 2 * w))) _ w :=
    (hasDerivAt_id' _).fun_mul ((((((hasDerivAt_id' _).const_mul (1 + dl)).const_add 1).log (by positivity)).fun_div ((hasDerivAt_id' _).const_mul ((1 + dl) ^ 2)) (by positivity)).const_add (dl / (1 + dl)))
  rw [hder.deriv]
  field_simp
  ring

end StepsTowardTheTrapLimitedCurrent
